import Mathlib

/-!
# Static elastic constants and the Kleinman parameter in the Keating model

A diamond lattice such as gray tin, with cubic lattice constant aa, has the Keating energy (2·al/aa²) Σ_bonds [Δ(bᵢ·bᵢ)]² + (2·be/aa²) Σ_angles [Δ(bᵢ·bⱼ)]². Here bᵢ, bⱼ are bond vectors leaving one atom, Δ is the change from the unstrained crystal, and al, be > 0 are the bond-stretching and bond-bending force constants.

The following results for uniform, static strain are taken as premises. The elastic constants are C11s = (al + 3·be)/aa, C12s = (al − be)/aa and C44s = 4·al·be/(aa·(al + be)). The Kleinman parameter is zs = (al − be)/(al + be). The (001) layers belong alternately to sublattices A and B, spaced by aa/4. Under a shear gam = ∂u/∂z (displacement u along [110], height z along [001]), force balance gives pst = be·gam·aa/(2·(al + be)) for the slip of a B layer relative to the A layer just below.
-/

open Real

namespace StaticElasticConstantsAndTheKleinman

/-- The three static elastic constants of the Keating model satisfy 2·C44s·(C11s + C12s) = (C11s − C12s)·(C11s + 3·C12s). -/
theorem keating_relation_of_static_elastic_constants (al be aa C11s C12s C44s : ℝ) (hal : 0 < al) (hbe : 0 < be) (haa : 0 < aa)
    (eC11s : C11s = (al + 3 * be) / aa) (eC12s : C12s = (al - be) / aa)
    (eC44s : C44s = 4 * al * be / (aa * (al + be))) :
    2 * C44s * (C11s + C12s) = (C11s - C12s) * (C11s + 3 * C12s) := by
  subst eC44s eC12s eC11s
  field_simp
  ring

/-- For a uniform, static shear gam > 0, the slip pst minus the slip gam·aa/4 due to the uniform shear alone equals −zs·gam·aa/4. -/
theorem static_sublattice_shift_from_kleinman_parameter (al be aa gam pst zs : ℝ) (hal : 0 < al) (hbe : 0 < be) (haa : 0 < aa) (hgam : 0 < gam)
    (epst : pst = be * gam * aa / (2 * (al + be))) (ezs : zs = (al - be) / (al + be)) :
    pst - gam * aa / 4 = (-zs) * gam * aa / 4 := by
  subst ezs epst
  field_simp
  ring

end StaticElasticConstantsAndTheKleinman
